import Mathlib

/-!
# Steady state of vacancies and interstitials in an irradiated crystal

Irradiation of a cubic crystal creates g0 free interstitial–vacancy pairs per site and second. Interstitials jump a times per second, vacancies b times, in uncorrelated jumps of length l0. Each jump ends at a sink with probability q0, or in recombination with probability r0 times the number of opposite defects per site. Populations are uniform, sinks are constant, and thermally created defects are neglected.

In the steady state either population makes JS jumps per site and second. JS is written with the time tS = 1/a + 1/b and the dimensionless root wS = √(1 + 4·g0·r0·tS/q0²). Di and Dv are the diffusion coefficients of interstitials and vacancies, Kiv = r0·(a + b) is the recombination coefficient, and k2 = 6·q0/l0² is the sink strength. The migration energies are e1 for interstitials and e2 for vacancies, and bt is 1/(k_B·T).
-/

open Real

namespace SteadyStateOfVacanciesAndInterstitials

/-- When the pair production rate equals 2·q0²/(r0·tS), the steady-state formula for the jumps gives a share of one half for the defects that end at sinks. -/
theorem sink_share_eq_half_at_special_production_rate (a b q0 r0 tS : ℝ) (ha : 0 < a) (hb : 0 < b) (hq0 : 0 < q0) (hr0 : 0 < r0)
    (etS : tS = 1 / a + 1 / b) :
    q0 * (q0 / (2 * r0 * (1 / a + 1 / b)) * (√(1 + 4 * (2 * q0 ^ 2 / (r0 * tS)) * r0 * (1 / a + 1 / b) / q0 ^ 2) - 1)) / (2 * q0 ^ 2 / (r0 * tS)) = 1 / 2 := by
  subst etS
  field_simp
  ring

/-- The steady-state expression in terms of diffusion coefficients, sink strength and recombination coefficient equals l0²/6 times the jump number JS, when these coefficients take their values from the jump model. -/
theorem rate_theory_expression_eq_jump_expression (a b g0 q0 r0 l0 Di Dv tS wS JS Kiv k2 : ℝ) (ha : 0 < a) (hb : 0 < b) (hg0 : 0 < g0)
    (hq0 : 0 < q0) (hr0 : 0 < r0) (hl0 : 0 < l0) (eDi : Di = l0 ^ 2 * a / 6)
    (eDv : Dv = l0 ^ 2 * b / 6) (etS : tS = 1 / a + 1 / b)
    (ewS : wS = √(1 + 4 * g0 * r0 * tS / q0 ^ 2)) (eJS : JS = q0 / (2 * r0 * tS) * (wS - 1))
    (eKiv : Kiv = r0 * (a + b)) (ek2 : k2 = 6 * q0 / l0 ^ 2) :
    k2 * Di * Dv / (2 * Kiv) * (√(1 + 4 * g0 * Kiv / (k2 ^ 2 * Di * Dv)) - 1) = l0 ^ 2 * JS / 6 := by
  subst ek2 eKiv eJS ewS etS eDv eDi
  field_simp
  ring

/-- For the square root of the product of two Boltzmann factors with the migration energies e1 and e2, the apparent activation energy, which is minus the derivative of the logarithm with respect to 1/(k_B·T), is the mean of the two energies. -/
theorem activation_energy_of_sqrt_boltzmann_product (e1 e2 bt : ℝ) (he1 : 0 < e1) (he2 : 0 < e2) (hbt : 0 < bt) :
    -deriv (fun bt ↦ log (√(exp ((-e1) * bt) * exp ((-e2) * bt)))) bt = (e1 + e2) / 2 := by
  have hder : HasDerivAt (fun bt ↦ log (√(exp ((-e1) * bt) * exp ((-e2) * bt)))) _ bt :=
    ((((hasDerivAt_id' _).const_mul (-e1)).exp.fun_mul ((hasDerivAt_id' _).const_mul (-e2)).exp).sqrt (by positivity)).log (by positivity)
  rw [hder.deriv]
  field_simp
  rw [Real.sq_sqrt (by positivity)]
  ring

end SteadyStateOfVacanciesAndInterstitials
